import Mathlib

/-!
# Electron speed distribution in a DC field and a warm gas

Electrons in a uniform, steady plasma are accelerated by a constant electric field and collide elastically with a Maxwellian gas. There are no electron–electron collisions, sources, losses or magnetic fields, and the electron-to-atom mass ratio is small, taken to leading order. The isotropic part of the electron velocity distribution is f₀.

The electron mass is mi, the atomic mass Mi, and th is the Boltzmann constant times the gas temperature. The electron speed is v, its kinetic energy en = mi·v²/2. The acceleration by the field is a, and nu is the momentum-transfer collision frequency, constant in the first theorem. In the second, the free path λ against atoms at rest is constant instead, so the collision frequency is v/λ, and Bs = Mi·(mi·a·λ)²/(6·mi), an energy squared.
-/

open Real

namespace ElectronSpeedDistributionInADc

/-- For a constant collision frequency, a Maxwellian f₀ with thermal energy th + Mi·a²/(3·nu²) makes the outward flow through a sphere in velocity space due to the field equal to the inward flow due to collisions. Both flows are divided by 4π·f₀. -/
theorem maxwellian_balances_field_and_collisions (v mi Mi th a nu : ℝ) (hv : 0 < v) (hmi : 0 < mi) (hMi : 0 < Mi) (hth : 0 < th)
    (ha : 0 < a) (hnu : 0 < nu) :
    (-a ^ 2) * v ^ 2 * deriv (fun v ↦ (-mi) * v ^ 2 / (2 * (th + Mi * a ^ 2 / (3 * nu ^ 2)))) v / (3 * nu) = mi / Mi * nu * v ^ 3 * (1 + th * deriv (fun v ↦ (-mi) * v ^ 2 / (2 * (th + Mi * a ^ 2 / (3 * nu ^ 2)))) v / (mi * v)) := by
  have hder : HasDerivAt (fun v ↦ (-mi) * v ^ 2 / (2 * (th + Mi * a ^ 2 / (3 * nu ^ 2)))) _ v :=
    (((hasDerivAt_id' _).fun_pow 2).const_mul (-mi)).div_const (2 * (th + Mi * a ^ 2 / (3 * nu ^ 2)))
  rw [hder.deriv]
  field_simp
  ring

/-- For a constant free path, the negative logarithm of f₀, up to an additive constant, is en/th − (Bs/th²)·ln(1 + th·en/Bs). Its derivative with respect to the energy en is en/(th·en + Bs). -/
theorem deriv_neg_log_distribution_constant_free_path (th en Bs : ℝ) (hth : 0 < th) (hen : 0 < en) (hBs : 0 < Bs) :
    deriv (fun en ↦ en / th - Bs / th ^ 2 * log (1 + th * en / Bs)) en = en / (th * en + Bs) := by
  have hder : HasDerivAt (fun en ↦ en / th - Bs / th ^ 2 * log (1 + th * en / Bs)) _ en :=
    ((hasDerivAt_id' _).div_const th).fun_sub ((((((hasDerivAt_id' _).const_mul th).div_const Bs).const_add 1).log (by positivity)).const_mul (Bs / th ^ 2))
  rw [hder.deriv]
  field_simp
  ring

end ElectronSpeedDistributionInADc
